import Mathlib

/-!
# The square-root isotherm for dissociative adsorption

An ideal gas of homonuclear molecules A₂ is in equilibrium with a surface of identical, independent sites, each empty or holding one atom. Each molecule adsorbs as two atoms, so its chemical potential is twice that of an adsorbed atom. On a large surface the coverage θ, in atoms per site, then obeys θ²/(1 − θ)² = Kp.

Ks is the temperature-dependent equilibrium constant K, ps is the gas pressure p, and x is √(Kp), so that θ = x/(1 + x) and the vacant fraction is 1/(1 + x). The last theorem takes K proportional to exp(e0/t). There t is the temperature, e0 is a constant isosteric heat per molecule divided by Boltzmann's constant, and ps is the pressure multiplied by the constant prefactor of K, so that Kp = ps·exp(e0/t). All variables are positive, and log is the natural logarithm.
-/

open Real

namespace TheSquareRootIsothermForDissociative

/-- The coverage θ = √(Kp)/(1 + √(Kp)) satisfies the equilibrium condition θ²/(1 − θ)² = Kp. -/
theorem isotherm_satisfies_equilibrium_condition (Ks ps : ℝ) (hKs : 0 < Ks) (hps : 0 < ps)
    (hne : (1 - √(Ks * ps) / (1 + √(Ks * ps))) ^ 2 ≠ 0) :
    (√(Ks * ps) / (1 + √(Ks * ps))) ^ 2 / (1 - √(Ks * ps) / (1 + √(Ks * ps))) ^ 2 = Ks * ps := by
  field_simp
  rw [Real.sq_sqrt (by positivity)]
  ring

/-- The low-pressure estimate x = √(Kp) exceeds the coverage x/(1 + x) by the fraction x of that coverage. -/
theorem low_pressure_estimate_relative_error (x : ℝ) (hx : 0 < x) :
    x / (x / (1 + x)) - 1 = x := by
  field_simp
  ring

/-- The high-pressure estimate 1/x exceeds the vacant fraction 1 − x/(1 + x) with a relative error of 1/x. -/
theorem high_pressure_estimate_relative_error (x : ℝ) (hx : 0 < x) (hne : 1 - x / (1 + x) ≠ 0) :
    1 / x / (1 - x / (1 + x)) - 1 = 1 / x := by
  field_simp
  ring

/-- At fixed K, the logarithmic slope of the vacant fraction 1 − θ = 1/(1 + √(Kp)) is p · d ln(1 − θ)/dp = −θ/2. -/
theorem vacant_fraction_log_slope_in_pressure (Ks ps : ℝ) (hKs : 0 < Ks) (hps : 0 < ps) :
    ps * deriv (fun ps ↦ log (1 / (1 + √(Ks * ps)))) ps = (-√(Ks * ps)) / (1 + √(Ks * ps)) / 2 := by
  have hder : HasDerivAt (fun ps ↦ log (1 / (1 + √(Ks * ps)))) _ ps :=
    ((hasDerivAt_const _ 1).fun_div ((((hasDerivAt_id' _).const_mul Ks).sqrt (by positivity)).const_add 1) (by positivity)).log (by positivity)
  rw [hder.deriv]
  field_simp
  rw [Real.sq_sqrt (by positivity)]
  ring

/-- For Kp = ps·exp(e0/t) with ps and e0 fixed, the derivative of the coverage with respect to the temperature t is −√(Kp)/(1 + √(Kp))² · e0/(2t²), which is −θ(1 − θ)·e0/(2t²). -/
theorem coverage_temperature_derivative_for_constant_heat (ps t e0 : ℝ) (hps : 0 < ps) (ht : 0 < t) (he0 : 0 < e0) :
    deriv (fun t ↦ √(ps * exp (e0 / t)) / (1 + √(ps * exp (e0 / t)))) t = (-√(ps * exp (e0 / t))) / (1 + √(ps * exp (e0 / t))) ^ 2 * e0 / (2 * t ^ 2) := by
  have hder : HasDerivAt (fun t ↦ √(ps * exp (e0 / t)) / (1 + √(ps * exp (e0 / t)))) _ t :=
    ((((hasDerivAt_const _ e0).fun_div (hasDerivAt_id' _) (by positivity)).exp.const_mul ps).sqrt (by positivity)).fun_div (((((hasDerivAt_const _ e0).fun_div (hasDerivAt_id' _) (by positivity)).exp.const_mul ps).sqrt (by positivity)).const_add 1) (by positivity)
  rw [hder.deriv]
  field_simp
  rw [Real.sq_sqrt (by positivity)]
  ring

end TheSquareRootIsothermForDissociative
